import Mathlib

/-!
# Gel point of cyanate ester cyclotrimerization: algebraic steps of the mean-field model

Cyanate ester monomers, each with f cyanate groups, cure by irreversibly joining three groups into a triazine ring. The conversion p is the fraction of groups reacted. In the ideal model, groups react independently and at random, and molecules are trees. The branching ratio is then 2(f−1)p, and the gel point is p = 1/(2(f−1)). The gel fraction is 1−u^f, where u is the probability that the branch behind a group is finite.

Two variants modify a dicyanate (f = 2); each gels at an effective reaction probability of 1/2. In the first, monocyanate with mole fraction x carries the fraction a of all groups, and v is the probability that the structure beyond a ring partner is finite. In the second, a fraction lam of the monomers is looped, with both groups in one ring, making that ring a dead end.
-/

open Real

namespace GelPointOfCyanateEsterCyclotrimerization

/-- The expression 1 + 2fp/(1 − 2(f−1)p) for the weight-average degree of polymerization equals (1 + 2p)/(1 − 2(f−1)p), provided the branching ratio is not 1. -/
theorem weight_average_size_as_single_fraction (p f : ℝ) (hp : 0 < p) (hf : 0 < f) (hne : 1 - 2 * (f - 1) * p ≠ 0) :
    1 + 2 * f * p / (1 - 2 * (f - 1) * p) = (1 + 2 * p) / (1 - 2 * (f - 1) * p) := by
  grind

/-- At the gel point p = 1/(2(f−1)), the number-average degree of polymerization 1/(1 − 2fp/3) equals 3(f−1)/(2f−3), provided the denominators are nonzero. -/
theorem number_average_size_at_gel_point (f : ℝ) (hf : 0 < f) (hne : 1 - 2 * f / (3 * 2 * (f - 1)) ≠ 0)
    (hne1 : 3 * 2 * (f - 1) ≠ 0) (hne2 : 2 * f - 3 ≠ 0) :
    1 / (1 - 2 * f / (3 * 2 * (f - 1))) = 3 * (f - 1) / (2 * f - 3) := by
  grind

/-- With u = (1−p)/p, the finite-branch probability of an ideal dicyanate beyond its gel point, the gel fraction 1 − u² equals (2p−1)/p². -/
theorem dicyanate_gel_fraction_closed_form (p : ℝ) (hp : 0 < p) :
    1 - ((1 - p) / p) ^ 2 = (2 * p - 1) / p ^ 2 := by
  field_simp
  ring

/-- In a mixture of dicyanate with a mole fraction x of monocyanate, the fraction x/(x + 2(1−x)) of groups that sit on monocyanates equals x/(2−x). -/
theorem monocyanate_group_fraction_from_mole_fraction (x : ℝ) (hx : 0 < x) (hne : x + 2 * (1 - x) ≠ 0) (hne1 : 2 - x ≠ 0) :
    x / (x + 2 * (1 - x)) = x / (2 - x) := by
  ring

/-- Substituting u = 1 − p + pv² into a + (1−a)u, the probability of a finite structure beyond a ring partner, gives 1 − p_eff + p_eff·v² with the effective probability p_eff = (1−a)p. -/
theorem monocyanate_mixture_has_dicyanate_form_with_effective_probability (p v a : ℝ) (hp : 0 < p) (hv : 0 < v) (ha : 0 < a) :
    a + (1 - a) * (1 - p + p * v ^ 2) = 1 - (1 - a) * p + (1 - a) * p * v ^ 2 := by
  ring

/-- The conversion (p−lam)/(1−lam) of groups on unlooped monomers, multiplied by the share 1 − lam/(2(p−lam)) of their reacted groups that are not in dead-end rings, equals the effective probability (2p − 3·lam)/(2(1−lam)). Here lam differs from both 1 and p. -/
theorem loop_model_effective_probability_from_product (p lam : ℝ) (hp : 0 < p) (hlam : 0 < lam) (hne : 1 - lam ≠ 0) (hne1 : 2 * (p - lam) ≠ 0)
    (hne2 : 2 * (1 - lam) ≠ 0) :
    (p - lam) / (1 - lam) * (1 - lam / (2 * (p - lam))) = (2 * p - 3 * lam) / (2 * (1 - lam)) := by
  grind

/-- At the conversion p = 1/2 + lam, with lam ≠ 1, the effective probability (2p − 3·lam)/(2(1−lam)) of the loop model equals 1/2, its value at the gel point. -/
theorem loop_model_effective_probability_is_half_at_half_plus_looped_fraction (lam : ℝ) (hlam : 0 < lam) (hne : 2 * (1 - lam) ≠ 0) :
    (2 * (1 / 2 + lam) - 3 * lam) / (2 * (1 - lam)) = 1 / 2 := by
  grind

end GelPointOfCyanateEsterCyclotrimerization
